import Mathlib

/-!
# Melting current of a GeTe switch and the ambient temperature

A heater with power R·I² must bring a chosen point of a GeTe switch's film to the melting temperature tm. In steady state that point is at ta + Rth·R·I², where ta is the ambient temperature; the electrical resistance R and thermal resistance Rth are constant. Temperatures are in kelvin. Relative to a reference ambient t0 (ta, t0 < tm), the required current changes by the factor √(1 + x), with x = (t0 − ta)/(tm − t0). A faulty rule uses the factor √(t0/ta) instead, giving the temperature ta + (tm − t0)·t0/ta.

For a uniformly heated bar of length lb, cross-sectional area ab and constant thermal conductivity kap, with insulated sides and both ends at ambient, the steady temperature rise per unit power at distance s from one end is taken as θ(s) = s·(lb − s)/(2·kap·ab·lb).
-/

open Real

namespace MeltingCurrentOfAGeteSwitch

/-- The bar's temperature rise per unit power, θ(s), is zero at the end s = 0. -/
theorem bar_temperature_rise_vanishes_at_near_end (lb ab kap : ℝ) (hlb : 0 < lb) (hab : 0 < ab) (hkap : 0 < kap) :
    0 * (lb - 0) / (2 * kap * ab * lb) = 0 := by
  ring

/-- The bar's temperature rise per unit power, θ(s), is zero at the end s = lb. -/
theorem bar_temperature_rise_vanishes_at_far_end (lb ab kap : ℝ) (hlb : 0 < lb) (hab : 0 < ab) (hkap : 0 < kap) :
    lb * (lb - lb) / (2 * kap * ab * lb) = 0 := by
  ring

/-- The thermal resistance for the midpoint of the bar, θ(lb/2), equals lb/(8·kap·ab). -/
theorem bar_midpoint_thermal_resistance (lb ab kap : ℝ) (hlb : 0 < lb) (hab : 0 < ab) (hkap : 0 < kap) :
    lb / 2 * (lb - lb / 2) / (2 * kap * ab * lb) = lb / (8 * kap * ab) := by
  field_simp
  ring

/-- For x > 0, the square of the linear estimate 1 + x/2 of the current ratio equals 1 + x, the square of the exact ratio, plus x²/4. -/
theorem square_of_linearized_current_ratio (x : ℝ) (hx : 0 < x) :
    (1 + x / 2) ^ 2 = 1 + x + x ^ 2 / 4 := by
  ring

/-- The temperature ta + (tm − t0)·t0/ta given by the faulty rule, minus the melting temperature tm, equals (t0 − ta)·(tm − t0 − ta)/ta. -/
theorem faulty_rule_temperature_error_factorization (ta t0 tm : ℝ) (hta : 0 < ta) (ht0 : 0 < t0) (htm : 0 < tm) :
    ta + (tm - t0) * t0 / ta - tm = (t0 - ta) * (tm - t0 - ta) / ta := by
  field_simp
  ring

end MeltingCurrentOfAGeteSwitch
